import Mathlib

/-!
# Drift and noise strength of a Langmuir layer: independent sites and dissociative adsorption

A surface with Mm equivalent sites, Nn of them occupied, exchanges particles with a gas at constant pressure and temperature.

Independent sites: an empty site fills at rate kon (proportional to pressure), an occupied one empties at rate koff. thI is the mean coverage, tauI the correlation time, z the generating function's variable.

Well-mixed dissociative adsorption: every pair of empty sites fills at rate 2a/Mm, every occupied pair empties at rate 2d/Mm. The total event rates are Wp (adsorption) and Wm (desorption); each event changes Nn by two. AD = 2(Wp−Wm) is the drift, BD = 4(Wp+Wm) the noise strength, uD = Nn/Mm the instantaneous coverage, and Rzero = 2(uD·d−(1−uD)·a) a remainder in the drift. To leading order in Mm, thD = √a/(√a+√d) is the mean coverage and gD = 4(a(1−thD)+d·thD) the relaxation rate. xD = Nn−Mm·thD is the occupation's deviation, q a variable coverage.
-/

open Real

namespace DriftAndNoiseStrengthOfA

/-- For independent sites, the total adsorption rate minus the total desorption rate equals minus the deviation Nn − Mm·thI divided by the correlation time. -/
theorem independent_sites_drift_is_linear (kon koff Mm Nn tauI thI : ℝ) (hkon : 0 < kon) (hkoff : 0 < koff) (hMm : 0 < Mm)
    (hNn : 0 < Nn) (etauI : tauI = 1 / (kon + koff)) (ethI : thI = kon / (kon + koff)) :
    kon * (Mm - Nn) - koff * Nn = (-(Nn - Mm * thI)) / tauI := by
  subst ethI etauI
  field_simp
  ring

/-- At the coverage thD = √a/(√a + √d), the leading-order adsorption and desorption event rates per site, a(1 − thD)² and d·thD², are equal. -/
theorem dissociative_coverage_balances_rates (a d thD : ℝ) (ha : 0 < a) (hd : 0 < d) (ethD : thD = √a / (√a + √d)) :
    a * (1 - thD) ^ 2 = d * thD ^ 2 := by
  subst ethD
  grind

/-- The relaxation rate of dissociative adsorption can be written as gD = 4d·thD/(1 − thD). -/
theorem dissociative_relaxation_rate_from_desorption_constant (a d thD gD : ℝ) (ha : 0 < a) (hd : 0 < d) (hne : 1 - thD ≠ 0)
    (ethD : thD = √a / (√a + √d)) (egD : gD = 4 * (a * (1 - thD) + d * thD)) :
    gD = 4 * d * thD / (1 - thD) := by
  subst egD ethD
  grind

/-- The relaxation rate gD is minus the derivative of the leading-order drift per site, 2(a(1 − q)² − d·q²), with respect to the coverage q at q = thD. -/
theorem dissociative_relaxation_rate_is_minus_drift_slope (a d thD gD : ℝ) (ha : 0 < a) (hd : 0 < d) (ethD : thD = √a / (√a + √d))
    (egD : gD = 4 * (a * (1 - thD) + d * thD)) :
    -deriv (fun q ↦ 2 * (a * (1 - q) ^ 2 - d * q ^ 2)) thD = gD := by
  subst egD ethD
  have hder : HasDerivAt (fun q ↦ 2 * (a * (1 - q) ^ 2 - d * q ^ 2)) _ (√a / (√a + √d)) :=
    (((((hasDerivAt_id' _).const_sub 1).fun_pow 2).const_mul a).fun_sub (((hasDerivAt_id' _).fun_pow 2).const_mul d)).const_mul 2
  rw [hder.deriv]
  ring

/-- The drift of dissociative adsorption is exactly the sum of the linear term −gD·xD, the quadratic term 2(a − d)·xD²/Mm and the remainder Rzero. -/
theorem dissociative_drift_expansion_in_deviation (a d Mm Nn Wm Wp AD uD Rzero thD gD xD : ℝ) (ha : 0 < a) (hd : 0 < d) (hMm : 0 < Mm)
    (hNn : 0 < Nn) (eWm : Wm = d * Nn * (Nn - 1) / Mm)
    (eWp : Wp = a * (Mm - Nn) * (Mm - Nn - 1) / Mm) (eAD : AD = 2 * (Wp - Wm))
    (euD : uD = Nn / Mm) (eRzero : Rzero = 2 * (uD * d - (1 - uD) * a))
    (ethD : thD = √a / (√a + √d)) (egD : gD = 4 * (a * (1 - thD) + d * thD))
    (exD : xD = Nn - Mm * thD) :
    AD = (-gD) * xD + 2 * (a - d) * xD ^ 2 / Mm + Rzero := by
  subst exD egD ethD eRzero euD eAD eWp eWm
  grind

/-- For seven independent sites, three initially occupied and four initially empty, the product form of the generating function equals z³ at time zero. -/
theorem generating_function_initial_value_three_of_seven_sites (kon koff z : ℝ) (hkon : 0 < kon) (hkoff : 0 < koff) (hz : 0 < z) :
    (1 + (z - 1) * (kon / (kon + koff) + (1 - kon / (kon + koff)) * exp ((-0) / (1 / (kon + koff))))) ^ 3 * (1 + (z - 1) * (kon / (kon + koff) * (1 - exp ((-0) / (1 / (kon + koff)))))) ^ 4 = z ^ 3 := by
  norm_num

/-- For independent sites at the mean coverage, the noise strength, which is the sum of the total adsorption and desorption rates, equals 2Mm·thI(1 − thI)/tauI. -/
theorem independent_sites_noise_strength_at_mean_coverage (kon koff Mm tauI thI : ℝ) (hkon : 0 < kon) (hkoff : 0 < koff) (hMm : 0 < Mm)
    (etauI : tauI = 1 / (kon + koff)) (ethI : thI = kon / (kon + koff)) :
    kon * Mm * (1 - thI) + koff * Mm * thI = 2 * Mm * thI * (1 - thI) / tauI := by
  subst ethI etauI
  field_simp
  ring

/-- The changes of xD² in an adsorption and in a desorption event, weighted by the event rates, add up to 2xD·AD + BD. -/
theorem dissociative_jump_rate_of_squared_deviation (a d Mm Nn Wm Wp AD BD thD xD : ℝ) (ha : 0 < a) (hd : 0 < d) (hMm : 0 < Mm)
    (hNn : 0 < Nn) (eWm : Wm = d * Nn * (Nn - 1) / Mm)
    (eWp : Wp = a * (Mm - Nn) * (Mm - Nn - 1) / Mm) (eAD : AD = 2 * (Wp - Wm))
    (eBD : BD = 4 * (Wp + Wm)) (ethD : thD = √a / (√a + √d)) (exD : xD = Nn - Mm * thD) :
    Wp * ((xD + 2) ^ 2 - xD ^ 2) + Wm * ((xD - 2) ^ 2 - xD ^ 2) = 2 * xD * AD + BD := by
  subst exD ethD eBD eAD eWp eWm
  ring

/-- The changes of xD⁴ in an adsorption and in a desorption event, weighted by the event rates, add up to (4xD³ + 16xD)·AD + (6xD² + 4)·BD. -/
theorem dissociative_jump_rate_of_fourth_power_of_deviation (a d Mm Nn Wm Wp AD BD thD xD : ℝ) (ha : 0 < a) (hd : 0 < d) (hMm : 0 < Mm)
    (hNn : 0 < Nn) (eWm : Wm = d * Nn * (Nn - 1) / Mm)
    (eWp : Wp = a * (Mm - Nn) * (Mm - Nn - 1) / Mm) (eAD : AD = 2 * (Wp - Wm))
    (eBD : BD = 4 * (Wp + Wm)) (ethD : thD = √a / (√a + √d)) (exD : xD = Nn - Mm * thD) :
    Wp * ((xD + 2) ^ 4 - xD ^ 4) + Wm * ((xD - 2) ^ 4 - xD ^ 4) = (4 * xD ^ 3 + 16 * xD) * AD + (6 * xD ^ 2 + 4) * BD := by
  subst exD ethD eBD eAD eWp eWm
  ring

/-- The drift of dissociative adsorption equals −κ·xD + Rzero, with the coverage-dependent restoring coefficient κ = gD/2 + 2((1 − uD)·a + uD·d). -/
theorem dissociative_drift_with_restoring_coefficient (a d Mm Nn Wm Wp AD uD Rzero thD gD xD : ℝ) (ha : 0 < a) (hd : 0 < d) (hMm : 0 < Mm)
    (hNn : 0 < Nn) (eWm : Wm = d * Nn * (Nn - 1) / Mm)
    (eWp : Wp = a * (Mm - Nn) * (Mm - Nn - 1) / Mm) (eAD : AD = 2 * (Wp - Wm))
    (euD : uD = Nn / Mm) (eRzero : Rzero = 2 * (uD * d - (1 - uD) * a))
    (ethD : thD = √a / (√a + √d)) (egD : gD = 4 * (a * (1 - thD) + d * thD))
    (exD : xD = Nn - Mm * thD) :
    AD = (-(gD / 2 + 2 * ((1 - uD) * a + uD * d))) * xD + Rzero := by
  subst exD egD ethD eRzero euD eAD eWp eWm
  grind

/-- At the coverage thD, the leading-order noise strength per site, 4(a(1 − thD)² + d·thD²), equals 2thD(1 − thD)·gD. -/
theorem dissociative_noise_strength_per_site_at_balance (a d thD gD : ℝ) (ha : 0 < a) (hd : 0 < d) (ethD : thD = √a / (√a + √d))
    (egD : gD = 4 * (a * (1 - thD) + d * thD)) :
    4 * (a * (1 - thD) ^ 2 + d * thD ^ 2) = 2 * thD * (1 - thD) * gD := by
  subst egD ethD
  grind

/-- The relaxation rate gD equals 2J/(Mm·thD(1 − thD)), where J = 2d·Mm·thD² is the leading-order number of atoms leaving the surface per unit time. -/
theorem dissociative_relaxation_rate_from_desorption_flux (a d Mm thD gD : ℝ) (ha : 0 < a) (hd : 0 < d) (hMm : 0 < Mm)
    (hne : Mm * thD * (1 - thD) ≠ 0) (ethD : thD = √a / (√a + √d))
    (egD : gD = 4 * (a * (1 - thD) + d * thD)) :
    gD = 2 * (2 * d * Mm * thD ^ 2) / (Mm * thD * (1 - thD)) := by
  subst egD ethD
  grind

end DriftAndNoiseStrengthOfA
